import Mathlib

/-!
# A wafer on an edge ring: sag under its own weight and thermal stresses

A thin circular wafer of radius R rests on a frictionless edge ring. It is linearly elastic and isotropic, with Young's modulus Y and Poisson ratio nu; r is the distance from the centre.

Under its weight per unit area q, it bends as a Kirchhoff plate of flexural rigidity D. With zero rim moment, the small downward deflection has slope q·r³/(16D) + C·r, where C = −(3+nu)·q·R²/(16(1+nu)D).

The temperature, uniform through the thickness, falls from the centre by dT·r²/R²; al is the linear expansion coefficient. For a rim free of radial force, the thermal radial displacement is taken as given: uT = −(1+nu)·al·dT·r³/(4R²) − (1−nu)·al·dT·r/4. The thermal radial stress sr and hoop stress st (tension positive) follow from plane-stress Hooke's law with radial strain d(uT)/dr, hoop strain uT/r and free thermal strain −al·dT·r²/R².
-/

open Real

namespace AWaferOnAnEdgeRing

/-- The central deflection (5+nu)·q·R⁴/(64(1+nu)D) and the terms C·R²/2 and q·R⁴/(64D), which come from integrating the slope from centre to rim, add up to zero. -/
theorem central_sag_gives_zero_rim_deflection (R nu q D : ℝ) (hR : 0 < R) (hnu : 0 < nu) (hq : 0 < q) (hD : 0 < D) :
    (5 + nu) * q * R ^ 4 / (64 * (1 + nu) * D) + (-(3 + nu)) * q * R ^ 2 / (16 * (1 + nu) * D) * R ^ 2 / 2 + q * R ^ 4 / (64 * D) = 0 := by
  field_simp
  ring

/-- Inserting the displacement uT into plane-stress Hooke's law gives, for r > 0, the radial thermal stress sr = −(Y·al·dT/4)·(1 − r²/R²). -/
theorem radial_thermal_stress_from_displacement (r R nu Y al dT uT sr : ℝ) (hr : 0 < r) (hR : 0 < R) (hnu : 0 < nu) (hY : 0 < Y)
    (hal : 0 < al) (hdT : 0 < dT) (hne : 1 - nu ^ 2 ≠ 0)
    (euT : uT = (-(1 + nu)) * al * dT * r ^ 3 / (4 * R ^ 2) - (1 - nu) * al * dT * r / 4)
    (esr : sr = Y / (1 - nu ^ 2) * (deriv (fun r ↦ (-(1 + nu)) * al * dT * r ^ 3 / (4 * R ^ 2) - (1 - nu) * al * dT * r / 4) r + nu * uT / r + (1 + nu) * al * dT * r ^ 2 / R ^ 2)) :
    sr = (-Y) * al * dT / 4 * (1 - r ^ 2 / R ^ 2) := by
  subst esr euT
  have hder : HasDerivAt (fun r ↦ (-(1 + nu)) * al * dT * r ^ 3 / (4 * R ^ 2) - (1 - nu) * al * dT * r / 4) _ r :=
    ((((hasDerivAt_id' _).fun_pow 3).const_mul ((-(1 + nu)) * al * dT)).div_const (4 * R ^ 2)).fun_sub (((hasDerivAt_id' _).const_mul ((1 - nu) * al * dT)).div_const 4)
  rw [hder.deriv]
  field_simp
  ring

/-- Inserting the displacement uT into plane-stress Hooke's law gives, for r > 0, the thermal hoop stress st = −(Y·al·dT/4)·(1 − 3r²/R²). -/
theorem hoop_thermal_stress_from_displacement (r R nu Y al dT uT st : ℝ) (hr : 0 < r) (hR : 0 < R) (hnu : 0 < nu) (hY : 0 < Y)
    (hal : 0 < al) (hdT : 0 < dT) (hne : 1 - nu ^ 2 ≠ 0)
    (euT : uT = (-(1 + nu)) * al * dT * r ^ 3 / (4 * R ^ 2) - (1 - nu) * al * dT * r / 4)
    (est : st = Y / (1 - nu ^ 2) * (uT / r + nu * deriv (fun r ↦ (-(1 + nu)) * al * dT * r ^ 3 / (4 * R ^ 2) - (1 - nu) * al * dT * r / 4) r + (1 + nu) * al * dT * r ^ 2 / R ^ 2)) :
    st = (-Y) * al * dT / 4 * (1 - 3 * r ^ 2 / R ^ 2) := by
  subst est euT
  have hder : HasDerivAt (fun r ↦ (-(1 + nu)) * al * dT * r ^ 3 / (4 * R ^ 2) - (1 - nu) * al * dT * r / 4) _ r :=
    ((((hasDerivAt_id' _).fun_pow 3).const_mul ((-(1 + nu)) * al * dT)).div_const (4 * R ^ 2)).fun_sub (((hasDerivAt_id' _).const_mul ((1 - nu) * al * dT)).div_const 4)
  rw [hder.deriv]
  field_simp
  ring

end AWaferOnAnEdgeRing
